import Mathlib

/-!
# Compression and thermal conductance of a thin elastomer pad stuck between rigid plates

A thin, incompressible, linearly elastic circular pad (unloaded radius Rs, unloaded thickness ts, shear modulus Gs) sticks to two rigid plates; its rim is free and adiabatic. A mean pressure Ps produces the small nominal compressive strain es. The thin-pad apparent modulus, pressure over strain, is Ms = 3·Gs·Rs²/(2·ts²). At distance r from the axis and height z above the midplane, the thin-pad displacements are u_z = −es·(3z/2−2z³/ts²) and u_r = (3·es·r/4)·(1−4z²/ts²), with greatest shear strain γ = 3·es·Rs/ts.

A trial stress field bounding the modulus from below has radial stress −q(r), with amplitude constant Cs and qp = dq/dr.

For the loaded rim radius a(z), Dl is a²−Rs²/(1−es) to first order in es. The ratio of loaded to unloaded thermal conductance is 1/(1−es)²−η. A trial heat flux with large exponent n bounds the rim term η, at leading order, by es²·(n/20+3·Rs²/(n·ts²)).
-/

open Real

namespace CompressionAndThermalConductanceOfA

/-- At the upper face, z = ts/2, the cubic axial displacement u_z equals −es·ts/2, a downward shift by half the approach of the plates. -/
theorem axial_displacement_at_upper_face (ts es : ℝ) (hts : 0 < ts) (hes : 0 < es) :
    (-es) * (3 * (ts / 2) / 2 - 2 * (ts / 2) ^ 3 / ts ^ 2) = (-es) * ts / 2 := by
  field_simp
  ring

/-- With ρ = r/Rs, the trial stress function q = Cs·Rs²·((1 − ρ²)/2 − (1 − ρ⁸)/8) has the radial derivative qp = −Cs·Rs·(ρ − ρ⁷). -/
theorem radial_derivative_of_trial_stress_function (r Rs Cs qp : ℝ) (hr : 0 < r) (hRs : 0 < Rs) (hCs : 0 < Cs)
    (eqp : qp = deriv (fun r ↦ Cs * Rs ^ 2 * ((1 - (r / Rs) ^ 2) / 2 - (1 - (r / Rs) ^ 8) / 8)) r) :
    qp = (-Cs) * Rs * (r / Rs - (r / Rs) ^ 7) := by
  subst eqp
  have hder : HasDerivAt (fun r ↦ Cs * Rs ^ 2 * ((1 - (r / Rs) ^ 2) / 2 - (1 - (r / Rs) ^ 8) / 8)) _ r :=
    ((((((hasDerivAt_id' _).div_const Rs).fun_pow 2).const_sub 1).div_const 2).fun_sub (((((hasDerivAt_id' _).div_const Rs).fun_pow 8).const_sub 1).div_const 8)).const_mul (Cs * Rs ^ 2)
  rw [hder.deriv]
  grind

/-- The first-order deviation of the squared rim radius, Dl = (es·Rs²/2)·(1 − 12z²/ts²), equals 2·Rs·u_r − es·Rs², where u_r is the radial displacement at r = Rs. -/
theorem first_order_rim_deviation_from_radial_displacement (Rs ts es z Dl : ℝ) (hRs : 0 < Rs) (hts : 0 < ts) (hes : 0 < es)
    (eDl : Dl = es * Rs ^ 2 / 2 * (1 - 12 * z ^ 2 / ts ^ 2)) :
    Dl = 2 * Rs * (3 * es * Rs / 4 * (1 - 4 * z ^ 2 / ts ^ 2)) - es * Rs ^ 2 := by
  subst eDl
  ring

/-- At the exponent n = 2√15·Rs/ts, the leading-order expression es²·(n/20 + 3·Rs²/(n·ts²)) for the bound on the rim term equals es·γ/√15, where γ = 3·es·Rs/ts. -/
theorem leading_rim_term_bound_at_chosen_exponent (Rs ts es : ℝ) (hRs : 0 < Rs) (hts : 0 < ts) (hes : 0 < es) :
    es ^ 2 * (2 * √15 * Rs / ts / 20 + 3 * Rs ^ 2 / (2 * √15 * Rs / ts * ts ^ 2)) = es * (3 * es * Rs / ts) / √15 := by
  field_simp
  rw [Real.sq_sqrt (by positivity)]
  ring

/-- At the nominal strain Ps/Ms, the greatest shear strain γ = 3·(Ps/Ms)·Rs/ts of the thin-pad displacement field equals 2·Ps·ts/(Gs·Rs). -/
theorem greatest_shear_strain_in_terms_of_pressure (Rs ts Gs Ps Ms : ℝ) (hRs : 0 < Rs) (hts : 0 < ts) (hGs : 0 < Gs) (hPs : 0 < Ps)
    (eMs : Ms = 3 * Gs * Rs ^ 2 / (2 * ts ^ 2)) :
    3 * (Ps / Ms) * Rs / ts = 2 * Ps * ts / (Gs * Rs) := by
  subst eMs
  field_simp

/-- The thin-pad modulus Ms divided by 3·Gs, the modulus of a freely sliding pad, equals Rs²/(2·ts²). -/
theorem stiffening_factor_of_stuck_over_sliding_pad (Rs ts Gs Ms : ℝ) (hRs : 0 < Rs) (hts : 0 < ts) (hGs : 0 < Gs)
    (eMs : Ms = 3 * Gs * Rs ^ 2 / (2 * ts ^ 2)) :
    Ms / (3 * Gs) = Rs ^ 2 / (2 * ts ^ 2) := by
  subst eMs
  field_simp

end CompressionAndThermalConductanceOfA
